import Mathlib

/-!
# Transfer function of a leaning domain in a guided film: boundary conditions at foot and top

A domain in a film of thickness h follows a bent guide on the substrate. Slopes are small. Horizontal slices have bending stiffness κ per height, neighbouring slices are coupled by a lean stiffness s, and the guide holds the foot by a spring of stiffness g per length. For wavenumber k along the line, the transfer function T is the ratio of the domain's Fourier amplitude to the guide's.

The symbols are: xi = ξ = z/h, the scaled height; ep = ε = gh/s, the lean parameter; t = k/(√2·b), with b = (g/(4κh))^(1/4); mm = μ = √ε·t²; Tt, the value of T.

Minimising the energy gives ∂²T/∂ξ² = μ²T, with ∂T/∂ξ = ε(T − 1) at the foot (ξ = 0) and ∂T/∂ξ = 0 at the top (ξ = 1).
-/

open Real

namespace TransferFunctionOfALeaningDomain

/-- For ε > 0 and μ > 0, the function T(ξ) = cosh[μ(1 − ξ)]/(cosh μ + μ sinh μ/ε) satisfies the spring condition ∂T/∂ξ = ε(T − 1) at the foot, ξ = 0. -/
theorem transfer_function_satisfies_foot_condition (ep mm : ℝ) (hep : 0 < ep) (hmm : 0 < mm) :
    deriv (fun xi ↦ cosh (mm * (1 - xi)) / (cosh mm + mm * sinh mm / ep)) 0 = ep * (cosh (mm * (1 - 0)) / (cosh mm + mm * sinh mm / ep) - 1) := by
  have hder : HasDerivAt (fun xi ↦ cosh (mm * (1 - xi)) / (cosh mm + mm * sinh mm / ep)) _ 0 :=
    (((hasDerivAt_id' _).const_sub 1).const_mul mm).cosh.div_const (cosh mm + mm * sinh mm / ep)
  rw [hder.deriv]
  field_simp
  ring

/-- For ε > 0 and μ > 0, the function T(ξ) = cosh[μ(1 − ξ)]/(cosh μ + μ sinh μ/ε) satisfies ∂T/∂ξ = 0 at the top surface, ξ = 1. -/
theorem transfer_function_has_zero_slope_at_top (ep mm : ℝ) (hep : 0 < ep) (hmm : 0 < mm) :
    deriv (fun xi ↦ cosh (mm * (1 - xi)) / (cosh mm + mm * sinh mm / ep)) 1 = 0 := by
  have hder : HasDerivAt (fun xi ↦ cosh (mm * (1 - xi)) / (cosh mm + mm * sinh mm / ep)) _ 1 :=
    (((hasDerivAt_id' _).const_sub 1).const_mul mm).cosh.div_const (cosh mm + mm * sinh mm / ep)
  rw [hder.deriv]
  norm_num

/-- For positive t, ε and ξ, and with μ = √ε·t², the expression cosh[μ(1 − ξ)]/(cosh μ + μ sinh μ/ε) equals the transfer function written as T = cosh[μ(1 − ξ)]/(cosh μ + t⁴ sinh μ/μ). -/
theorem transfer_function_forms_agree (t ep xi Tt : ℝ) (ht : 0 < t) (hep : 0 < ep) (hxi : 0 < xi)
    (eTt : Tt = cosh (√ep * t ^ 2 * (1 - xi)) / (cosh (√ep * t ^ 2) + t ^ 4 * sinh (√ep * t ^ 2) / (√ep * t ^ 2))) :
    cosh (√ep * t ^ 2 * (1 - xi)) / (cosh (√ep * t ^ 2) + √ep * t ^ 2 * sinh (√ep * t ^ 2) / ep) = Tt := by
  subst eTt
  grind

end TransferFunctionOfALeaningDomain
